import Mathlib

/-!
# Mode density of a magnetic tunnel contact from its mixing conductance

A normal metal is connected through a tunnel barrier to a ferromagnet with collinear magnetization. Scattering is elastic and unitary and conserves spin. All modes of the normal metal are alike: each is reflected into itself, with an amplitude that depends only on spin.

All conductances are per contact area and in units of e²/h. p and q are the conductances for majority and minority spin, x is the real part of the mixing conductance, and y is the magnitude of its imaginary part. DS = 2x − p − q is twice the excess of x over the mean of p and q. nuS = (x² + y² − pq)/DS is the number of modes per area and spin that the model infers from these data. VS = nuS − q is nuS times the reflection probability for minority spin.
-/

open Real

namespace ModeDensityOfAMagneticTunnel

/-- The inferred mode density minus the majority-spin conductance equals the squared distance of the complex mixing conductance from the majority-spin conductance, divided by DS. -/
theorem mode_density_sub_majority_conductance (p q x y DS nuS : ℝ) (hp : 0 < p) (hq : 0 < q) (hx : 0 < x) (hy : 0 < y) (hne : DS ≠ 0)
    (eDS : DS = 2 * x - p - q) (enuS : nuS = (x ^ 2 + y ^ 2 - p * q) / DS) :
    nuS - p = ((x - p) ^ 2 + y ^ 2) / DS := by
  subst enuS eDS
  grind

/-- The derivative of the inferred mode density with respect to the real part x of the mixing conductance, with the other data fixed, is −2(nuS − x)/DS. -/
theorem deriv_mode_density_real_mixing_conductance (p q x y DS nuS : ℝ) (hp : 0 < p) (hq : 0 < q) (hx : 0 < x) (hy : 0 < y) (hne : DS ≠ 0)
    (hne1 : 2 * x - p - q ≠ 0) (eDS : DS = 2 * x - p - q)
    (enuS : nuS = (x ^ 2 + y ^ 2 - p * q) / DS) :
    deriv (fun x ↦ (x ^ 2 + y ^ 2 - p * q) / (2 * x - p - q)) x = (-2) * (nuS - x) / DS := by
  subst enuS eDS
  have hder : HasDerivAt (fun x ↦ (x ^ 2 + y ^ 2 - p * q) / (2 * x - p - q)) _ x :=
    ((((hasDerivAt_id' _).fun_pow 2).add_const (y ^ 2)).sub_const (p * q)).fun_div ((((hasDerivAt_id' _).const_mul 2).sub_const p).sub_const q) hne1
  rw [hder.deriv]
  field_simp
  ring

/-- The derivative of the inferred mode density with respect to the majority-spin conductance p, with the other data fixed, is VS/DS. -/
theorem deriv_mode_density_majority_conductance (p q x y DS nuS VS : ℝ) (hp : 0 < p) (hq : 0 < q) (hx : 0 < x) (hy : 0 < y)
    (hne : DS ≠ 0) (hne1 : 2 * x - p - q ≠ 0) (eDS : DS = 2 * x - p - q)
    (enuS : nuS = (x ^ 2 + y ^ 2 - p * q) / DS) (eVS : VS = nuS - q) :
    deriv (fun p ↦ (x ^ 2 + y ^ 2 - p * q) / (2 * x - p - q)) p = VS / DS := by
  subst eVS enuS eDS
  have hder : HasDerivAt (fun p ↦ (x ^ 2 + y ^ 2 - p * q) / (2 * x - p - q)) _ p :=
    (((hasDerivAt_id' _).mul_const q).const_sub (x ^ 2 + y ^ 2)).fun_div (((hasDerivAt_id' _).const_sub (2 * x)).sub_const q) hne1
  rw [hder.deriv]
  field_simp
  ring

end ModeDensityOfAMagneticTunnel
